import Mathlib

/-!
# Sensitivity of the geometric infinite-chain extrapolation of the central Si–Si bond correlation energy in silanes

In linear silanes SiₙH₂ₙ₊₂, the central Si–Si bond orbital has the corrected correlation contribution yₙ = C + F − M, where C and M are its local CCSD and MP2 contributions and F is its full-space MP2 contribution. The model yₙ = e + b q^((n−4)/2), with 0 < q < 1, is assumed; the values at n = 4, 6, 8 fix its parameters.

The yₙ are negative, while the theorems take u1, u2, u3 positive: read them as the magnitudes −y₄, −y₆, −y₈. Then qs = (u3 − u2)/(u2 − u1) is the ratio q, and u3 + (u3 − u2)²/(u2 − u1 − (u3 − u2)) is −e, the magnitude of the infinite-chain limit. Each derivative is taken with respect to one of u1, u2, u3 with the other two fixed. All denominators are assumed nonzero.
-/

open Real

namespace SensitivityOfTheGeometricInfiniteChain

/-- The derivative of the extrapolated limit's magnitude with respect to u1, the magnitude at n = 4, is qs²/(1 − qs)². -/
theorem limit_deriv_wrt_n4_value (u1 u2 u3 qs : ℝ) (hu1 : 0 < u1) (hu2 : 0 < u2) (hu3 : 0 < u3) (hne : u2 - u1 ≠ 0)
    (hne1 : u2 - u1 - (u3 - u2) ≠ 0) (hne2 : (1 - qs) ^ 2 ≠ 0)
    (eqs : qs = (u3 - u2) / (u2 - u1)) :
    deriv (fun u1 ↦ u3 + (u3 - u2) ^ 2 / (u2 - u1 - (u3 - u2))) u1 = qs ^ 2 / (1 - qs) ^ 2 := by
  subst eqs
  have hder : HasDerivAt (fun u1 ↦ u3 + (u3 - u2) ^ 2 / (u2 - u1 - (u3 - u2))) _ u1 :=
    ((hasDerivAt_const _ ((u3 - u2) ^ 2)).fun_div (((hasDerivAt_id' _).const_sub u2).sub_const (u3 - u2)) hne1).const_add u3
  rw [hder.deriv]
  field_simp
  ring

/-- The derivative of the extrapolated limit's magnitude with respect to u2, the magnitude at n = 6, is −2 qs/(1 − qs)². -/
theorem limit_deriv_wrt_n6_value (u1 u2 u3 qs : ℝ) (hu1 : 0 < u1) (hu2 : 0 < u2) (hu3 : 0 < u3) (hne : u2 - u1 ≠ 0)
    (hne1 : u2 - u1 - (u3 - u2) ≠ 0) (hne2 : (1 - qs) ^ 2 ≠ 0)
    (eqs : qs = (u3 - u2) / (u2 - u1)) :
    deriv (fun u2 ↦ u3 + (u3 - u2) ^ 2 / (u2 - u1 - (u3 - u2))) u2 = (-2) * qs / (1 - qs) ^ 2 := by
  subst eqs
  have hder : HasDerivAt (fun u2 ↦ u3 + (u3 - u2) ^ 2 / (u2 - u1 - (u3 - u2))) _ u2 :=
    ((((hasDerivAt_id' _).const_sub u3).fun_pow 2).fun_div (((hasDerivAt_id' _).sub_const u1).fun_sub ((hasDerivAt_id' _).const_sub u3)) hne1).const_add u3
  rw [hder.deriv]
  field_simp
  ring

/-- The derivative of the extrapolated limit's magnitude with respect to u3, the magnitude at n = 8, is 1/(1 − qs)². -/
theorem limit_deriv_wrt_n8_value (u1 u2 u3 qs : ℝ) (hu1 : 0 < u1) (hu2 : 0 < u2) (hu3 : 0 < u3) (hne : u2 - u1 ≠ 0)
    (hne1 : u2 - u1 - (u3 - u2) ≠ 0) (hne2 : (1 - qs) ^ 2 ≠ 0)
    (eqs : qs = (u3 - u2) / (u2 - u1)) :
    deriv (fun u3 ↦ u3 + (u3 - u2) ^ 2 / (u2 - u1 - (u3 - u2))) u3 = 1 / (1 - qs) ^ 2 := by
  subst eqs
  have hder : HasDerivAt (fun u3 ↦ u3 + (u3 - u2) ^ 2 / (u2 - u1 - (u3 - u2))) _ u3 :=
    (hasDerivAt_id' _).fun_add ((((hasDerivAt_id' _).sub_const u2).fun_pow 2).fun_div (((hasDerivAt_id' _).sub_const u2).const_sub (u2 - u1)) hne1)
  rw [hder.deriv]
  field_simp
  ring

/-- The squares of the derivatives of the geometric ratio (u3 − u2)/(u2 − u1) with respect to u1, u2 and u3 sum to 2(1 + qs + qs²)/(u2 − u1)². -/
theorem ratio_sum_of_squared_derivs (u1 u2 u3 qs : ℝ) (hu1 : 0 < u1) (hu2 : 0 < u2) (hu3 : 0 < u3) (hne : u2 - u1 ≠ 0)
    (hne1 : (u2 - u1) ^ 2 ≠ 0) (eqs : qs = (u3 - u2) / (u2 - u1)) :
    (deriv (fun u1 ↦ (u3 - u2) / (u2 - u1)) u1) ^ 2 + (deriv (fun u2 ↦ (u3 - u2) / (u2 - u1)) u2) ^ 2 + (deriv (fun u3 ↦ (u3 - u2) / (u2 - u1)) u3) ^ 2 = 2 * (1 + qs + qs ^ 2) / (u2 - u1) ^ 2 := by
  subst eqs
  have hder1 : HasDerivAt (fun u1 ↦ (u3 - u2) / (u2 - u1)) _ u1 :=
    (hasDerivAt_const _ (u3 - u2)).fun_div ((hasDerivAt_id' _).const_sub u2) hne
  have hder2 : HasDerivAt (fun u2 ↦ (u3 - u2) / (u2 - u1)) _ u2 :=
    ((hasDerivAt_id' _).const_sub u3).fun_div ((hasDerivAt_id' _).sub_const u1) hne
  have hder3 : HasDerivAt (fun u3 ↦ (u3 - u2) / (u2 - u1)) _ u3 :=
    ((hasDerivAt_id' _).sub_const u2).div_const (u2 - u1)
  rw [hder1.deriv, hder2.deriv, hder3.deriv]
  field_simp
  ring

end SensitivityOfTheGeometricInfiniteChain
